import Mathlib

/-!
# Field-enhanced Shockley–Read–Hall recombination: tunnelling exponent and trap occupation

A trap in a semiconductor depletion layer exchanges carriers with both bands, thermally and by tunnelling through a triangular barrier in a uniform field. Tunnelling from depth ε below the local conduction band edge adds to the electron emission rate. Relative to the purely thermal rate, this addition is an integral over ε/kT of exp(ε/kT − W), where W is the WKB exponent. The difference ε/kT − W is largest at ε = λkT, and t = √(ε/(λkT)) − 1.

The carriers are nondegenerate, with electron density n and hole density p. The probability that the trap holds an electron is occ. An empty trap captures electrons at the rate an·n and emits holes at the rate ap·p1; a filled trap captures holes at the rate ap·p and emits electrons at the rate an·n1. The coefficients an and ap include the field enhancement.
-/

open Real

namespace FieldEnhancedShockleyReadHallRecombination

/-- The difference ε/kT − W divided by λ, written as (1 + t)² − 2(1 + t)³/3, equals 1/3 − t² − 2t³/3. -/
theorem enhancement_exponent_about_maximum (t : ℝ) :
    (1 + t) ^ 2 - 2 * (1 + t) ^ 3 / 3 = 1 / 3 - t ^ 2 - 2 * t ^ 3 / 3 := by
  ring

/-- If the trap occupation is occ = (an·n + ap·p1)/(an·(n + n1) + ap·(p + p1)), the net electron capture rate of the trap equals its net hole capture rate. -/
theorem net_electron_capture_eq_net_hole_capture (n p n1 p1 an ap occ : ℝ) (hn : 0 < n) (hp : 0 < p) (hn1 : 0 < n1) (hp1 : 0 < p1)
    (han : 0 < an) (hap : 0 < ap)
    (eocc : occ = (an * n + ap * p1) / (an * (n + n1) + ap * (p + p1))) :
    an * (n * (1 - occ) - n1 * occ) = ap * (p * occ - p1 * (1 - occ)) := by
  subst eocc
  field_simp
  ring

/-- At the same occupation, the net electron capture rate per trap is an·ap·(n·p − n1·p1)/(an·(n + n1) + ap·(p + p1)). -/
theorem net_electron_capture_rate_per_trap (n p n1 p1 an ap occ : ℝ) (hn : 0 < n) (hp : 0 < p) (hn1 : 0 < n1) (hp1 : 0 < p1)
    (han : 0 < an) (hap : 0 < ap)
    (eocc : occ = (an * n + ap * p1) / (an * (n + n1) + ap * (p + p1))) :
    an * (n * (1 - occ) - n1 * occ) = an * ap * (n * p - n1 * p1) / (an * (n + n1) + ap * (p + p1)) := by
  subst eocc
  field_simp
  ring

end FieldEnhancedShockleyReadHallRecombination
